import Mathlib

/-!
# Joule heating in the apparent current exponent of a solder joint

A solder joint carries a current density j and fails after a life t = A j⁻ⁿ exp[Eₐ/(kT)], where A, n and the activation energy Eₐ are constants, k is the Boltzmann constant and T is the absolute temperature of the joint. Joule heating raises the joint above the fixed ambient temperature according to T = tz + B j², with constant B > 0. The apparent current exponent, −∂ln t/∂ln j at fixed ambient temperature, is then n + 2·ga·rr/(tz + rr)². The second term is the heating term.

In the theorems, tz is the absolute ambient temperature, rr is the temperature rise T − tz of the joint above ambient, and ga is Eₐ/k, the activation energy divided by the Boltzmann constant.
-/

open Real

namespace JouleHeatingInTheApparentCurrent

/-- At fixed ambient temperature, the temperature rise divided by the square of the joint temperature has the derivative (tz − rr)/(tz + rr)³ with respect to the rise. -/
theorem deriv_rise_over_joint_temperature_sq (tz rr : ℝ) (htz : 0 < tz) (hrr : 0 < rr) :
    deriv (fun rr ↦ rr / (tz + rr) ^ 2) rr = (tz - rr) / (tz + rr) ^ 3 := by
  have hder : HasDerivAt (fun rr ↦ rr / (tz + rr) ^ 2) _ rr :=
    (hasDerivAt_id' _).fun_div (((hasDerivAt_id' _).const_add tz).fun_pow 2) (by positivity)
  rw [hder.deriv]
  field_simp
  ring

/-- When the temperature rise equals the absolute ambient temperature, the heating term of the apparent current exponent is ga/(2·tz). -/
theorem heating_term_at_rise_eq_ambient (ga tz : ℝ) (hga : 0 < ga) (htz : 0 < tz) :
    2 * ga * tz / (tz + tz) ^ 2 = ga / (2 * tz) := by
  field_simp
  ring

end JouleHeatingInTheApparentCurrent
